import Mathlib

/-!
# Threshold shift and gain change from two overdrives, with a series resistance

An n-channel transistor with gain factor bt and overdrive v (gate voltage minus threshold voltage) carries the drain current bt·vd·v/(1 + th·v), where vd is the applied drain voltage and th the attenuation coefficient. With a constant resistance Rs in series with the drain, the current is J, the channel's intrinsic attenuation coefficient is th0, and th = th0 + bt·Rs.

Stress raises the threshold voltage by ds and the gain factor by the fraction db, while th0 and Rs stay fixed. The current is read at two fresh overdrives, va and vb. To first order, the current change divided by minus the transconductance is ds − qa·db at va and ds − qb·db at vb, with qa = va·(1 + th0·va) and qb = vb·(1 + th0·vb). The two changes are then estimated with pa = va·(1 + th·va) and pb = vb·(1 + th·vb) in place of qa and qb, as if th were unaffected by stress.
-/

open Real

namespace ThresholdShiftAndGainChangeFrom

/-- The derivative of the drain current with respect to the overdrive v is bt·vd/(1 + th·v)². -/
theorem transconductance_eq (v th bt vd : ℝ) (hv : 0 < v) (hth : 0 < th) (hbt : 0 < bt) (hvd : 0 < vd) :
    deriv (fun v ↦ bt * vd * v / (1 + th * v)) v = bt * vd / (1 + th * v) ^ 2 := by
  have hder : HasDerivAt (fun v ↦ bt * vd * v / (1 + th * v)) _ v :=
    ((hasDerivAt_id' _).const_mul (bt * vd)).fun_div (((hasDerivAt_id' _).const_mul th).const_add 1) (by positivity)
  rw [hder.deriv]
  ring

/-- The current J = bt·vd·v/(1 + (th0 + bt·Rs)·v) satisfies the channel equation in which the drain voltage is lowered to vd − Rs·J and the attenuation coefficient is th0. -/
theorem series_resistance_current_satisfies_channel_equation (v bt vd th0 Rs J : ℝ) (hv : 0 < v) (hbt : 0 < bt) (hvd : 0 < vd) (hth0 : 0 < th0)
    (hRs : 0 < Rs) (eJ : J = bt * vd * v / (1 + (th0 + bt * Rs) * v)) :
    bt * v * (vd - Rs * J) / (1 + th0 * v) = J := by
  subst eJ
  field_simp
  ring

/-- With the series resistance, bt times the derivative of the current with respect to bt, divided by the derivative with respect to v, equals v·(1 + th0·v). -/
theorem gain_sensitivity_over_transconductance_with_series_resistance (v bt vd th0 Rs : ℝ) (hv : 0 < v) (hbt : 0 < bt) (hvd : 0 < vd) (hth0 : 0 < th0)
    (hRs : 0 < Rs) (hne : deriv (fun v ↦ bt * vd * v / (1 + (th0 + bt * Rs) * v)) v ≠ 0) :
    bt * deriv (fun bt ↦ bt * vd * v / (1 + (th0 + bt * Rs) * v)) bt / deriv (fun v ↦ bt * vd * v / (1 + (th0 + bt * Rs) * v)) v = v * (1 + th0 * v) := by
  have hder1 : HasDerivAt (fun bt ↦ bt * vd * v / (1 + (th0 + bt * Rs) * v)) _ bt :=
    (((hasDerivAt_id' _).mul_const vd).mul_const v).fun_div (((((hasDerivAt_id' _).mul_const Rs).const_add th0).mul_const v).const_add 1) (by positivity)
  have hder2 : HasDerivAt (fun v ↦ bt * vd * v / (1 + (th0 + bt * Rs) * v)) _ v :=
    ((hasDerivAt_id' _).const_mul (bt * vd)).fun_div (((hasDerivAt_id' _).const_mul (th0 + bt * Rs)).const_add 1) (by positivity)
  rw [hder1.deriv, hder2.deriv]
  field_simp
  ring

/-- The relative gain change estimated from the two readings with pa and pb is the actual value db times (1 + th0·(va + vb))/(1 + th·(va + vb)). -/
theorem estimated_gain_change_with_fixed_attenuation_weights (th ds db va vb th0 pa pb qa qb : ℝ) (hth : 0 < th) (hds : 0 < ds) (hdb : 0 < db)
    (hva : 0 < va) (hvb : 0 < vb) (hth0 : 0 < th0) (hne : pb - pa ≠ 0)
    (epa : pa = va * (1 + th * va)) (epb : pb = vb * (1 + th * vb))
    (eqa : qa = va * (1 + th0 * va)) (eqb : qb = vb * (1 + th0 * vb)) :
    (ds - qa * db - (ds - qb * db)) / (pb - pa) = db * (1 + th0 * (va + vb)) / (1 + th * (va + vb)) := by
  subst eqb eqa epb epa
  grind

/-- The threshold shift estimated from the two readings with pa and pb is the actual shift ds minus db·va·vb·(th − th0)/(1 + th·(va + vb)). -/
theorem estimated_threshold_shift_with_fixed_attenuation_weights (th ds db va vb th0 pa pb qa qb : ℝ) (hth : 0 < th) (hds : 0 < ds) (hdb : 0 < db)
    (hva : 0 < va) (hvb : 0 < vb) (hth0 : 0 < th0) (hne : pb - pa ≠ 0)
    (epa : pa = va * (1 + th * va)) (epb : pb = vb * (1 + th * vb))
    (eqa : qa = va * (1 + th0 * va)) (eqb : qb = vb * (1 + th0 * vb)) :
    (pb * (ds - qa * db) - pa * (ds - qb * db)) / (pb - pa) = ds - db * va * vb * (th - th0) / (1 + th * (va + vb)) := by
  subst eqb eqa epb epa
  grind

end ThresholdShiftAndGainChangeFrom
